import Mathlib

/-!
# Rate equations for set and reset pulses in a model memory cell

A model of a Pr-Ca-Mn-O interface memory cell has one dimensionless state variable, which is 0 when the cell is fully reset and 1 when it is fully set. Set pulses drive the state towards 1, reset pulses towards 0, both exponentially in time.

Here x is the state at the start of a pulse and t is the time elapsed since then, within the pulse. The rate constant k belongs to the pulse in question, so it may differ between set and reset. The state at time t is xs = 1 − (1 − x)·exp(−k·t) during a set pulse and xr = x·exp(−k·t) during a reset pulse. The quantities x, t and k are taken as positive.
-/

open Real

namespace RateEquationsForSetAndReset

/-- During a set pulse, the time derivative of the exponential state function equals k·(1 − xs), the rate constant times the remaining distance to the fully set state. -/
theorem set_pulse_state_satisfies_rate_equation (x t k xs : ℝ) (hx : 0 < x) (ht : 0 < t) (hk : 0 < k)
    (exs : xs = 1 - (1 - x) * exp ((-k) * t)) :
    deriv (fun t ↦ 1 - (1 - x) * exp ((-k) * t)) t = k * (1 - xs) := by
  subst exs
  have hder : HasDerivAt (fun t ↦ 1 - (1 - x) * exp ((-k) * t)) _ t :=
    (((hasDerivAt_id' _).const_mul (-k)).exp.const_mul (1 - x)).const_sub 1
  rw [hder.deriv]
  ring

/-- During a reset pulse, the time derivative of the exponential state function equals −k·xr, minus the rate constant times the current state. -/
theorem reset_pulse_state_satisfies_rate_equation (x t k xr : ℝ) (hx : 0 < x) (ht : 0 < t) (hk : 0 < k) (exr : xr = x * exp ((-k) * t)) :
    deriv (fun t ↦ x * exp ((-k) * t)) t = (-k) * xr := by
  subst exr
  have hder : HasDerivAt (fun t ↦ x * exp ((-k) * t)) _ t :=
    ((hasDerivAt_id' _).const_mul (-k)).exp.const_mul x
  rw [hder.deriv]
  ring

end RateEquationsForSetAndReset
